import Mathlib

/-!
# Natural program spread from three busy times of a staircase-programmed memory page

A memory page is programmed to m levels with verify voltages spaced by s. Each pulse raises a cell's threshold by d until it reaches its verify voltage. After the first pulse, the fastest cell is at the lowest verify voltage and the slowest is w (the natural spread) below it; every level has both extremes. Busy time consists only of pulses (duration p) and single-level verifies (duration v).

Three runs share the pulse count, named pulses. Their busy times are blind (no verifies), windowed (each level verified from its fastest cell's arrival to its slowest's) and full (every level verified after every pulse). Counts are taken smooth, without rounding up: pulses = 1 + ((m − 1)s + w)/d, with 1 + w/d windowed verifies per level.

In the second theorem, x, y, z are the blind, windowed and full times, and ratio = (y − x)/(z − y).
-/

open Real

namespace NaturalProgramSpreadFromThreeBusy

/-- With the smooth counts, and provided the full and windowed times differ, the natural spread is w = (m − 1)·s·(windowed − blind)/(full − windowed) − d, whatever the pulse and verify durations. -/
theorem spread_from_three_busy_times_with_smooth_counts (m s d w p v pulses blind full windowed : ℝ) (hm : 0 < m) (hs : 0 < s) (hd : 0 < d)
    (hw : 0 < w) (hp : 0 < p) (hv : 0 < v) (hne : full - windowed ≠ 0)
    (epulses : pulses = 1 + ((m - 1) * s + w) / d) (eblind : blind = pulses * p)
    (efull : full = pulses * p + m * pulses * v)
    (ewindowed : windowed = pulses * p + m * (1 + w / d) * v) :
    (m - 1) * s * (windowed - blind) / (full - windowed) - d = w := by
  subst ewindowed efull eblind epulses
  grind

/-- For positive busy times with z ≠ y, the partial derivatives of ratio = (y − x)/(z − y) satisfy −∂ratio/∂x + ∂ratio/∂y − ∂ratio/∂z = 2(1 + ratio)/(z − y). -/
theorem signed_sum_of_partial_derivatives_of_time_ratio (x y z ratio : ℝ) (hx : 0 < x) (hy : 0 < y) (hz : 0 < z) (hne : z - y ≠ 0)
    (eratio : ratio = (y - x) / (z - y)) :
    (-deriv (fun x ↦ (y - x) / (z - y)) x) + deriv (fun y ↦ (y - x) / (z - y)) y - deriv (fun z ↦ (y - x) / (z - y)) z = 2 * (1 + ratio) / (z - y) := by
  subst eratio
  have hder1 : HasDerivAt (fun x ↦ (y - x) / (z - y)) _ x :=
    ((hasDerivAt_id' _).const_sub y).div_const (z - y)
  have hder2 : HasDerivAt (fun y ↦ (y - x) / (z - y)) _ y :=
    ((hasDerivAt_id' _).sub_const x).fun_div ((hasDerivAt_id' _).const_sub z) hne
  have hder3 : HasDerivAt (fun z ↦ (y - x) / (z - y)) _ z :=
    (hasDerivAt_const _ (y - x)).fun_div ((hasDerivAt_id' _).sub_const y) hne
  rw [hder1.deriv, hder2.deriv, hder3.deriv]
  field_simp
  ring

end NaturalProgramSpreadFromThreeBusy
